import Mathlib

/-!
# Silver diffusion and compound growth in an ageing silver–tin bond

A solid joint consists of flat layers in the order silver, compound, tin, compound, silver. During ageing at constant temperature, silver diffuses through each compound layer and reacts at once with the tin, so both layers thicken equally. Silver and tin both remain throughout.

In the first theorem, z is the depth in one compound layer, measured from the silver pad towards the tin, and xs is the current thickness of that layer. C1 is the number density of silver in the compound at the pad face, dC is the drop in this density across the layer, and Ds is the diffusion coefficient of silver.

In the second theorem, xs is instead the thickness of each compound layer at the start of ageing. ts is the ageing time, and Ks is the constant rate at which the squared thickness of one layer grows, so that each layer has the thickness √(xs² + Ks·ts).
-/

open Real

namespace SilverDiffusionAndCompoundGrowthIn

/-- For a silver density that falls linearly from C1 by dC across the compound layer, Fick's first law gives the flux Ds·dC/xs at every depth z > 0. -/
theorem fick_flux_of_linear_silver_profile (z xs Ds dC C1 : ℝ) (hz : 0 < z) (hxs : 0 < xs) (hDs : 0 < Ds) (hdC : 0 < dC)
    (hC1 : 0 < C1) :
    (-Ds) * deriv (fun z ↦ C1 - dC * z / xs) z = Ds * dC / xs := by
  have hder : HasDerivAt (fun z ↦ C1 - dC * z / xs) _ z :=
    (((hasDerivAt_id' _).const_mul dC).div_const xs).const_sub C1
  rw [hder.deriv]
  ring

/-- The new compound thickness of both layers together, 2(√(xs² + Ks·ts) − xs), grows at the rate Ks/√(xs² + Ks·ts) with respect to the ageing time. -/
theorem deriv_total_new_compound_thickness (xs Ks ts : ℝ) (hxs : 0 < xs) (hKs : 0 < Ks) (hts : 0 < ts) :
    deriv (fun ts ↦ 2 * (√(xs ^ 2 + Ks * ts) - xs)) ts = Ks / √(xs ^ 2 + Ks * ts) := by
  have hder : HasDerivAt (fun ts ↦ 2 * (√(xs ^ 2 + Ks * ts) - xs)) _ ts :=
    (((((hasDerivAt_id' _).const_mul Ks).const_add (xs ^ 2)).sqrt (by positivity)).sub_const xs).const_mul 2
  rw [hder.deriv]
  ring

end SilverDiffusionAndCompoundGrowthIn
